import Mathlib

/-!
# Impurity in the heel of a recharged Czochralski crucible

In each run, a Czochralski crucible freezes the same mass fraction g of its melt (0 < g < 1) into a crystal, which is removed. The remaining liquid is the heel. A recharge then restores the melt mass and is fully mixed in before the next run. The melt stays mixed, the segregation coefficient k > 0 is constant, and the solid exchanges no impurity with the melt once formed. The dilute impurity enters only with the charges and leaves only with the crystals. The crucible is empty before the first charge.

The symbol q = (1 − g)^k is the fraction of the impurity in the melt at the start of a run that is still in the heel at its end. Impurity masses are in units of the mass brought by each recharge. In these units, y is the impurity mass brought by the first charge where it may differ from that of the recharges.
-/

open Real

namespace ImpurityInTheHeelOfA

/-- If all charges bring the same impurity mass, four runs of adding a charge and freezing leave the impurity mass q(1 − q⁴)/(1 − q) in the heel, in units of the mass brought by one charge. -/
theorem heel_impurity_after_four_equal_charges (q : ℝ) (hq : 0 < q) (hne : 1 - q ≠ 0) :
    q * (q * (q * (q + 1) + 1) + 1) = q * (1 - q ^ 4) / (1 - q) := by
  field_simp
  ring

/-- If the first charge brings the impurity mass y and each recharge brings one unit, the heel after three runs holds the equal-charge value q(1 − q³)/(1 − q) plus the correction q³(y − 1). -/
theorem heel_impurity_after_three_runs_with_different_first_charge (q y : ℝ) (hq : 0 < q) (hy : 0 < y) (hne : 1 - q ≠ 0) :
    q * (q * (q * y + 1) + 1) = q * (1 - q ^ 3) / (1 - q) + q ^ 3 * (y - 1) := by
  field_simp
  ring

end ImpurityInTheHeelOfA
